import Mathlib

/-!
# Cell size of dimer–adatom–stacking-fault reconstructions on Si(111)

A dimer–adatom–stacking-fault reconstruction of unstrained Si(111) has a cell of side n, in units of the 1×1 surface lattice constant. In the model, the energy of one n×n cell is an area term proportional to n², minus u·n for the domain walls, plus v for the corner hole. Here u is the net energy gain from the cell's three walls together per unit of n, and v is the net cost of one corner; both are positive and independent of n.

Energies are compared per 1×1 cell, without the constant area contribution: es = −u/n + v/n². The ratio v/u at which sizes n and n+2 have equal energy is rn = n(n+2)/(2n+2). The corner cost at which sizes n−2 and n+2 have equal energy is vs = u(n²−4)/(2n). In the extended model, each cell has a further energy d/n, and x and y are the reciprocals of two cell sides.
-/

open Real

namespace CellSizeOfDimerAdatomStacking

/-- The energy per 1×1 cell changes by 2u/(n(n+2)) · (1 − (v/u)/rn) when the cell side grows from n to n+2. -/
theorem energy_step_to_next_cell_size (n u v es rn : ℝ) (hn : 0 < n) (hu : 0 < u) (hv : 0 < v)
    (ees : es = (-u) / n + v / n ^ 2) (ern : rn = n * (n + 2) / (2 * n + 2)) :
    (-u) / (n + 2) + v / (n + 2) ^ 2 - es = 2 * u / (n * (n + 2)) * (1 - v / u / rn) := by
  subst ern ees
  field_simp
  ring

/-- The threshold ratio between sizes n+2 and n+4 exceeds the one between sizes n and n+2 by 1 + 1/((n+1)(n+3)). -/
theorem spacing_of_successive_thresholds (n rn : ℝ) (hn : 0 < n) (ern : rn = n * (n + 2) / (2 * n + 2)) :
    (n + 2) * (n + 2 + 2) / (2 * (n + 2) + 2) - rn = 1 + 1 / ((n + 1) * (n + 3)) := by
  subst ern
  field_simp
  ring

/-- The energy per 1×1 cell equals v times the squared distance of 1/n from u/(2v), minus the constant u²/(4v). -/
theorem energy_as_square_in_reciprocal_size (n u v es : ℝ) (hn : 0 < n) (hu : 0 < u) (hv : 0 < v) (ees : es = (-u) / n + v / n ^ 2) :
    es = v * (1 / n - u / (2 * v)) ^ 2 - u ^ 2 / (4 * v) := by
  subst ees
  field_simp
  ring

/-- At the corner cost vs, the energy per 1×1 cell is higher for side n−2 than for side n by 2u/n³. -/
theorem energy_margin_over_next_smaller_cell (n u vs : ℝ) (hn : 0 < n) (hu : 0 < u) (hne : n - 2 ≠ 0) (hne1 : (n - 2) ^ 2 ≠ 0)
    (evs : vs = u * (n ^ 2 - 4) / (2 * n)) :
    (-u) / (n - 2) + vs / (n - 2) ^ 2 + u / n - vs / n ^ 2 = 2 * u / n ^ 3 := by
  subst evs
  field_simp
  ring

/-- At the corner cost vs, the energy per 1×1 cell is higher for side n+2 than for side n by 2u/n³. -/
theorem energy_margin_over_next_larger_cell (n u vs : ℝ) (hn : 0 < n) (hu : 0 < u) (evs : vs = u * (n ^ 2 - 4) / (2 * n)) :
    (-u) / (n + 2) + vs / (n + 2) ^ 2 + u / n - vs / n ^ 2 = 2 * u / n ^ 3 := by
  subst evs
  field_simp
  ring

/-- With the further energy d/n per cell included, the difference in energy per 1×1 cell between two sizes with reciprocals x and y is x − y times the factor −u + v(x + y) + d(x² + xy + y²). -/
theorem energy_difference_factored_with_cubic_term (u v d x y : ℝ) (hu : 0 < u) (hv : 0 < v) (hd : 0 < d) (hx : 0 < x) (hy : 0 < y) :
    (-u) * x + v * x ^ 2 + d * x ^ 3 - ((-u) * y + v * y ^ 2 + d * y ^ 3) = (x - y) * ((-u) + v * (x + y) + d * (x ^ 2 + x * y + y ^ 2)) := by
  ring

end CellSizeOfDimerAdatomStacking
